import Mathlib

/-!
# Ambipolar diffusion with Boltzmann negative ions

A quasineutral, unmagnetized plasma contains electrons and singly charged positive and negative ions. The electrons have uniform temperature T_e, both ion species T_i, and g = T_e/T_i. Electrons and negative ions are in Boltzmann equilibrium.

The density profiles are an example in one dimension. The position x is in units of the length L at which the electron density has fallen to 1/e of its value at x = 0. The densities nel (electrons) and nneg (negative ions) are in units of that central electron density, b is nneg at x = 0, and fld is the electric field in units of kT_i/(eL).

The positive ions obey the Einstein relation, with diffusion coefficient D₊ and flux −D_a ∇n₊. This gives D_a/D₊ = 2 + (g − 1)s, where ∇n_e = s ∇n₊. The local ratio of negative-ion to electron density is a.
-/

open Real

namespace AmbipolarDiffusionWithBoltzmannNegativeIons

/-- The electron density exp(−x²) satisfies the Boltzmann relation for temperature T_e in the field 2gx. -/
theorem electron_boltzmann_relation_for_gaussian_density (x g fld nel : ℝ) (hx : 0 < x) (hg : 0 < g) (efld : fld = 2 * g * x)
    (enel : nel = exp (-x ^ 2)) :
    (-g) * deriv (fun x ↦ exp (-x ^ 2)) x = nel * fld := by
  subst enel efld
  have hder : HasDerivAt (fun x ↦ exp (-x ^ 2)) _ x :=
    ((hasDerivAt_id' _).fun_pow 2).fun_neg.exp
  rw [hder.deriv]
  ring

/-- In the same field 2gx, the negative-ion density b·exp(−gx²) satisfies the Boltzmann relation for temperature T_i. -/
theorem negative_ion_boltzmann_relation_in_same_field (x g b fld nneg : ℝ) (hx : 0 < x) (hg : 0 < g) (hb : 0 < b) (efld : fld = 2 * g * x)
    (enneg : nneg = b * exp ((-g) * x ^ 2)) :
    -deriv (fun x ↦ b * exp ((-g) * x ^ 2)) x = nneg * fld := by
  subst enneg efld
  have hder : HasDerivAt (fun x ↦ b * exp ((-g) * x ^ 2)) _ x :=
    (((hasDerivAt_id' _).fun_pow 2).const_mul (-g)).exp.const_mul b
  rw [hder.deriv]
  ring

/-- If the electrons' share of the negative charge density, 1/(1 + a), is wrongly used for s, the expression 2 + (g − 1)s equals (1 + g + 2a)/(1 + a). -/
theorem incorrect_diffusion_ratio_from_density_share (g a : ℝ) (hg : 0 < g) (ha : 0 < a) :
    2 + (g - 1) / (1 + a) = (1 + g + 2 * a) / (1 + a) := by
  field_simp
  ring

/-- With the electrons' share of the density gradient, s = 1/(1 + ga), the ratio D_a/D₊ = 2 + (g − 1)s equals (1 + g + 2ga)/(1 + ga). -/
theorem ambipolar_diffusion_ratio_from_gradient_share (g a : ℝ) (hg : 0 < g) (ha : 0 < a) :
    2 + (g - 1) / (1 + g * a) = (1 + g + 2 * g * a) / (1 + g * a) := by
  field_simp
  ring

/-- At a = 0, where there are no negative ions, the formula (1 + g + 2ga)/(1 + ga) for D_a/D₊ gives 1 + g. -/
theorem ambipolar_diffusion_ratio_without_negative_ions (g : ℝ) (hg : 0 < g) (hne : 1 + g * 0 ≠ 0) :
    (1 + g + 2 * g * 0) / (1 + g * 0) = 1 + g := by
  ring

end AmbipolarDiffusionWithBoltzmannNegativeIons
